import Mathlib

/-!
# Rearrangement overlap for three particles on a line with delta attractions

Three distinguishable equal-mass particles at positions r1, r2, r3 on a line attract pairwise through delta potentials (ħ = m = 1, centre of mass removed). Arrangements 1 and 2 have Jacobi coordinates x₁ = r2−r3, y₁ = r1−(r2+r3)/2 and x₂ = r3−r1, y₂ = r2−(r3+r1)/2. Their bound pair states are χⱼ = √κⱼ·exp(−κⱼ|xⱼ|), with Fourier transforms 2κⱼ^(3/2)/(κⱼ²+p²) at momentum p. The positive numbers qa and qb are the magnitudes of the wave numbers along y₁ and y₂. Both channels have total energy en = 3qa²/4−κ₁² = 3qb²/4−κ₂².

The overlap considered projects the incoming state χ₂·exp(i·qb·y₂) onto the outgoing wave χ₁·exp(−i·qa·y₁), of wave number −qa. Complex conjugation of the latter gives the integrand χ₁χ₂·exp(i(qa·y₁+qb·y₂)). The theorems are algebraic steps in writing this overlap as a product of two Fourier transforms with equal denominators.
-/

open Real

namespace RearrangementOverlapForThreeParticlesOn

/-- The position of particle 1 relative to the centre of the pair (23) is y₁ = −x₂ − x₁/2. -/
theorem jacobi_y1_in_pair_separations (r1 r2 r3 : ℝ) :
    r1 - (r2 + r3) / 2 = (-(r3 - r1)) - (r2 - r3) / 2 := by
  ring

/-- The position of particle 2 relative to the centre of the pair (31) is y₂ = x₁ + x₂/2. -/
theorem jacobi_y2_in_pair_separations (r1 r2 r3 : ℝ) :
    r2 - (r3 + r1) / 2 = r2 - r3 + (r3 - r1) / 2 := by
  ring

/-- The phase qa·y₁ + qb·y₂, from the conjugated outgoing wave of arrangement 1 (wave number −qa) and the incoming wave of arrangement 2 (wave number +qb), equals x₁·(qb − qa/2) + x₂·(qb/2 − qa). -/
theorem overlap_phase_separates_in_pair_separations (r1 r2 r3 qa qb : ℝ) (hqa : 0 < qa) (hqb : 0 < qb) :
    qa * (r1 - (r2 + r3) / 2) + qb * (r2 - (r3 + r1) / 2) = (r2 - r3) * (qb - qa / 2) + (r3 - r1) * (qb / 2 - qa) := by
  ring

/-- With κ₁² = 3qa²/4 − en, the denominator κ₁² + p² of the Fourier transform of χ₁ at p = qb − qa/2 equals qa² − qa·qb + qb² − en. -/
theorem first_pair_fourier_denominator (en qa qb : ℝ) (hqa : 0 < qa) (hqb : 0 < qb) :
    3 * qa ^ 2 / 4 - en + (qb - qa / 2) ^ 2 = qa ^ 2 - qa * qb + qb ^ 2 - en := by
  ring

/-- With κ₂² = 3qb²/4 − en, the denominator κ₂² + p² of the Fourier transform of χ₂ at p = qb/2 − qa equals qa² − qa·qb + qb² − en. -/
theorem second_pair_fourier_denominator (en qa qb : ℝ) (hqa : 0 < qa) (hqb : 0 < qb) :
    3 * qb ^ 2 / 4 - en + (qb / 2 - qa) ^ 2 = qa ^ 2 - qa * qb + qb ^ 2 - en := by
  ring

end RearrangementOverlapForThreeParticlesOn
